import Mathlib

/-!
# Branching number of a selection tree in kinetic Monte Carlo

A kinetic Monte Carlo step selects one of M events with probability proportional to its rate. The events are the leaves of a balanced tree with branching number b and L levels, so b^L = M, and each node stores the sum of the rates below it. An event is assumed to change at most m rates. Each level then takes at most b − 1 probes (comparisons with a stored rate or sum) and at most m sum updates. The cost of a step, counted in these operations, is at most φ(b) ln M, with φ(b) = (b − 1 + m)/ln b.

In the theorems, bv is the branching number b and mv is the bound m on the number of changed rates, both treated as real numbers. log is the natural logarithm, and derivatives are taken with respect to bv.
-/

open Real

namespace BranchingNumberOfASelectionTree

/-- For m > 0 and b > 0 with ln b ≠ 0, the cost coefficient φ(b) = (b − 1 + m)/ln b has the derivative [b(ln b − 1) − (m − 1)]/[b (ln b)²] with respect to the branching number b. -/
theorem deriv_tree_cost_coefficient (mv bv : ℝ) (hmv : 0 < mv) (hbv : 0 < bv) (hne : log bv ≠ 0)
    (hne1 : bv * (log bv) ^ 2 ≠ 0) :
    deriv (fun bv ↦ (bv - 1 + mv) / log bv) bv = (bv * (log bv - 1) - (mv - 1)) / (bv * (log bv) ^ 2) := by
  have hder : HasDerivAt (fun bv ↦ (bv - 1 + mv) / log bv) _ bv :=
    (((hasDerivAt_id' _).sub_const 1).add_const mv).fun_div ((hasDerivAt_id' _).log (by positivity)) hne
  rw [hder.deriv]
  field_simp
  ring

/-- For b > 0, the term b(ln b − 1) in the numerator of φ′(b) has the derivative ln b with respect to b. -/
theorem deriv_numerator_term_eq_log (bv : ℝ) (hbv : 0 < bv) :
    deriv (fun bv ↦ bv * (log bv - 1)) bv = log bv := by
  have hder : HasDerivAt (fun bv ↦ bv * (log bv - 1)) _ bv :=
    (hasDerivAt_id' _).fun_mul (((hasDerivAt_id' _).log (by positivity)).sub_const 1)
  rw [hder.deriv]
  field_simp
  ring

end BranchingNumberOfASelectionTree
